import Mathlib

/-!
# Sensitivity of die yield to defect count and clustering

A die covers several whole wafer blocks of equal area and works if it has no fatal defect. Within each block the defect density is constant; between blocks the densities are independent and follow one gamma distribution. Given the densities, fatal defects fall independently, with Poisson-distributed counts.

Here x is the mean number of fatal defects per die, and s is the die's effective clustering parameter: the number of blocks it covers times the shape parameter of the gamma distribution. A smaller s means stronger clustering. The die yield, the probability that the die works, is Y = (1 + x/s)^(−s), so its natural logarithm is ln Y = −s · log(1 + x/s), the form used in the theorems.
-/

open Real

namespace SensitivityOfDieYieldToDefect

/-- At a fixed clustering parameter s, the derivative of the logarithmic yield with respect to the mean number x of fatal defects per die is −1/(1 + x/s). -/
theorem deriv_log_yield_wrt_mean_defects (x s : ℝ) (hx : 0 < x) (hs : 0 < s) :
    deriv (fun x ↦ (-s) * log (1 + x / s)) x = (-1) / (1 + x / s) := by
  have hder : HasDerivAt (fun x ↦ (-s) * log (1 + x / s)) _ x :=
    ((((hasDerivAt_id' _).div_const s).const_add 1).log (by positivity)).const_mul (-s)
  rw [hder.deriv]
  field_simp

/-- At a fixed mean number x of fatal defects per die, the clustering sensitivity −s · ∂(ln Y)/∂s, which is −∂(ln Y)/∂(ln s), equals s · log(1 + x/s) − x/(1 + x/s). -/
theorem clustering_sensitivity_of_log_yield (x s : ℝ) (hx : 0 < x) (hs : 0 < s) :
    (-s) * deriv (fun s ↦ (-s) * log (1 + x / s)) s = s * log (1 + x / s) - x / (1 + x / s) := by
  have hder : HasDerivAt (fun s ↦ (-s) * log (1 + x / s)) _ s :=
    (hasDerivAt_id' _).fun_neg.fun_mul ((((hasDerivAt_const _ x).fun_div (hasDerivAt_id' _) (by positivity)).const_add 1).log (by positivity))
  rw [hder.deriv]
  field_simp
  ring

end SensitivityOfDieYieldToDefect
